import Mathlib

/-!
# Tip deflection of a cantilever with a magnetostrictive film

A freely bending cantilever (length L, width b, thickness ts) carries a bonded film (thickness tf, saturation magnetostriction lam) whose magnetization turns from width to length. Both layers are isotropic and linearly elastic, with Young's moduli Ys, Yf, Poisson ratios nus, nuf and shear moduli Gs, Gf (s: substrate, f: film). The theorems take lam, nus, nuf positive. Both n and nn mean Gf/Gs; hr and hh mean tf/ts; Qd and Qh denote the same polynomial in these ratios. The film's free strain changes by eta = 3·lam/2 lengthwise and −eta crosswise; kap is the resulting lengthwise curvature. del0 is the thin-film tip deflection, positive away from the film side. Bme is the magnetoelastic coupling constant. surf is lengthwise minus crosswise strain on the bare substrate's film-side surface, at distance x from the root, under a tip force P directed away from that side.
-/

open Real

namespace TipDeflectionOfACantileverWith

/-- The expression (1 + nn·hh)(1 + nn·hh³) + 3·nn·hh·(1 + hh)², which arises from the balance of forces and moments, equals the polynomial Qh = 1 + 4·nn·hh + 6·nn·hh² + 4·nn·hh³ + nn²·hh⁴. -/
theorem balance_factor_expands_to_denominator (nn hh Qh : ℝ) (hnn : 0 < nn) (hhh : 0 < hh)
    (eQh : Qh = 1 + 4 * nn * hh + 6 * nn * hh ^ 2 + 4 * nn * hh ^ 3 + nn ^ 2 * hh ^ 4) :
    (1 + nn * hh) * (1 + nn * hh ^ 3) + 3 * nn * hh * (1 + hh) ^ 2 = Qh := by
  subst eQh
  ring

/-- Given the curvature kap = 6·eta·n·hr·(1 + hr)/(ts·Qd), the tip deflection kap·L²/2 equals the thin-film value del0 = (9/2)·lam·L²·tf·Yf·(1 + nus)/(ts²·Ys·(1 + nuf)) times the factor (1 + hr)/Qd. -/
theorem tip_deflection_eq_thin_film_value_times_thickness_factor (L ts tf lam Ys Yf nus nuf hr Gf Gs n Qd del0 eta kap : ℝ) (hL : 0 < L) (hts : 0 < ts)
    (htf : 0 < tf) (hlam : 0 < lam) (hYs : 0 < Ys) (hYf : 0 < Yf) (hnus : 0 < nus)
    (hnuf : 0 < nuf) (ehr : hr = tf / ts) (eGf : Gf = Yf / (2 * (1 + nuf)))
    (eGs : Gs = Ys / (2 * (1 + nus))) (en : n = Gf / Gs)
    (eQd : Qd = 1 + 4 * n * hr + 6 * n * hr ^ 2 + 4 * n * hr ^ 3 + n ^ 2 * hr ^ 4)
    (edel0 : del0 = 9 / 2 * lam * L ^ 2 * tf * Yf * (1 + nus) / (ts ^ 2 * Ys * (1 + nuf)))
    (eeta : eta = 3 * lam / 2) (ekap : kap = 6 * eta * n * hr * (1 + hr) / (ts * Qd)) :
    kap * L ^ 2 / 2 = del0 * (1 + hr) / Qd := by
  subst ekap eeta edel0 eQd en eGs eGf ehr
  field_simp
  ring

/-- If the strain difference surf is (1 + nus)/Ys times the surface bending stress P·(L − x)·(ts/2)/(b·ts³/12), then it equals 6·(1 + nus)·P·(L − x)/(Ys·b·ts²). -/
theorem surface_strain_difference_under_tip_force (L b ts Ys P x nus surf : ℝ) (hL : 0 < L) (hb : 0 < b) (hts : 0 < ts) (hYs : 0 < Ys)
    (hP : 0 < P) (hnus : 0 < nus)
    (esurf : surf = (1 + nus) * (P * (L - x) * (ts / 2) / (b * ts ^ 3 / 12)) / Ys) :
    surf = 6 * (1 + nus) * P * (L - x) / (Ys * b * ts ^ 2) := by
  subst esurf
  field_simp
  ring

/-- With Bme = −3·Gf·lam and Gf = Yf/(2·(1 + nuf)), the expression −3·Bme·tf·L²·(1 + nus)/(Ys·ts²) for the tip deflection obtained from reciprocity equals the thin-film value del0. -/
theorem reciprocity_deflection_eq_thin_film_value (L ts tf lam Ys Yf nus nuf Gf Bme del0 : ℝ) (hL : 0 < L) (hts : 0 < ts) (htf : 0 < tf)
    (hlam : 0 < lam) (hYs : 0 < Ys) (hYf : 0 < Yf) (hnus : 0 < nus) (hnuf : 0 < nuf)
    (eGf : Gf = Yf / (2 * (1 + nuf))) (eBme : Bme = (-3) * Gf * lam)
    (edel0 : del0 = 9 / 2 * lam * L ^ 2 * tf * Yf * (1 + nus) / (ts ^ 2 * Ys * (1 + nuf))) :
    (-3) * Bme * tf * L ^ 2 * (1 + nus) / (Ys * ts ^ 2) = del0 := by
  subst edel0 eBme eGf
  field_simp
  ring

end TipDeflectionOfACantileverWith
